import Mathlib

/-!
# Drift of a copper ion hopping in an electric field

A copper ion of charge zq crosses a dielectric in a static, uniform field E by memoryless, thermally activated hops along an unbounded chain of sites. aS is the hop length, n the site index, eS the zero-field height of the saddle midway between neighbouring sites, and fS = zqE the force on the ion. The field adds −fS times position to the energy without shifting sites or saddles. gf and gb are the forward and backward Arrhenius hop rates, and tS is the time since the ion started on site 0. The generating function G is the mean of exp(lam·n), with lam a real parameter. The drift velocity is proportional to sinh x, where x = zqE·aS/(2kT) is half the work per hop in units of the thermal energy kT.
-/

open Real

namespace DriftOfACopperIonHopping

/-- The energy of the saddle ahead of site n minus the energy of that site is eS − fS·aS/2, whatever the value of n. -/
theorem forward_barrier_lowered_by_half_work_per_hop (aS eS fS n : ℝ) (haS : 0 < aS) (heS : 0 < eS) (hfS : 0 < fS) :
    eS - fS * (n + 1 / 2) * aS - (-fS) * n * aS = eS - fS * aS / 2 := by
  ring

/-- The function G = exp(tS·[gf·(exp(lam) − 1) + gb·(exp(−lam) − 1)]) satisfies ∂G/∂tS = (gf·exp(lam) + gb·exp(−lam) − gf − gb)·G, the hopping master equation written for the generating function. -/
theorem generating_function_solves_evolution_equation (lam gf gb tS : ℝ) (hgf : 0 < gf) (hgb : 0 < gb) (htS : 0 < tS) :
    deriv (fun tS ↦ exp (tS * (gf * (exp lam - 1) + gb * (exp (-lam) - 1)))) tS = (gf * exp lam + gb * exp (-lam) - gf - gb) * exp (tS * (gf * (exp lam - 1) + gb * (exp (-lam) - 1))) := by
  have hder : HasDerivAt (fun tS ↦ exp (tS * (gf * (exp lam - 1) + gb * (exp (-lam) - 1)))) _ tS :=
    ((hasDerivAt_id' _).mul_const (gf * (exp lam - 1) + gb * (exp (-lam) - 1))).exp
  rw [hder.deriv]
  ring

/-- The derivative of ln G = tS·[gf·(exp(lam) − 1) + gb·(exp(−lam) − 1)] with respect to lam at lam = 0, which represents the mean site index, equals (gf − gb)·tS. -/
theorem log_generating_function_slope_at_zero (gf gb tS : ℝ) (hgf : 0 < gf) (hgb : 0 < gb) (htS : 0 < tS) :
    deriv (fun lam ↦ tS * (gf * (exp lam - 1) + gb * (exp (-lam) - 1))) 0 = (gf - gb) * tS := by
  have hder : HasDerivAt (fun lam ↦ tS * (gf * (exp lam - 1) + gb * (exp (-lam) - 1))) _ 0 :=
    ((((hasDerivAt_id' _).exp.sub_const 1).const_mul gf).fun_add (((hasDerivAt_id' _).fun_neg.exp.sub_const 1).const_mul gb)).const_mul tS
  rw [hder.deriv]
  simp
  ring

/-- For x > 0, x times the derivative of ln sinh x with respect to x equals x/tanh x. This is the logarithmic slope of the drift velocity against the field at fixed temperature. -/
theorem field_exponent_eq_x_div_tanh (x : ℝ) (hx : 0 < x) :
    x * deriv (fun x ↦ log (sinh x)) x = x / tanh x := by
  have hder : HasDerivAt (fun x ↦ log (sinh x)) _ x :=
    (hasDerivAt_id' _).sinh.log (by positivity)
  rw [hder.deriv]
  rw [Real.tanh_eq_sinh_div_cosh]
  field_simp

end DriftOfACopperIonHopping
